import Mathlib

/-!
# Factorised coefficients of the spin raising and lowering operators

Consider N electrons, with spin measured in units of ħ. The total spin operators obey [Ŝz,Ŝ±] = ±Ŝ± and [Ŝ₊,Ŝ₋] = 2Ŝz, and Ŝ₋ is the adjoint of Ŝ₊. The square of the total spin is then

Ŝ² = Ŝ₋Ŝ₊ + Ŝz(Ŝz + 1) = Ŝ₊Ŝ₋ + Ŝz(Ŝz − 1).

For a normalised state v with Ŝ² eigenvalue S(S + 1) and Ŝz eigenvalue M, this gives ‖Ŝ₊v‖² = S(S + 1) − M(M + 1) and ‖Ŝ₋v‖² = S(S + 1) − M(M − 1). These operator relations are taken as given; the theorems prove the algebraic factorisation of the two expressions. The symbol sv is the total spin quantum number S, and mv is the spin projection M. Both are treated as arbitrary real numbers.
-/

open Real

namespace FactorisedCoefficientsOfTheSpinRaising

/-- The expression S(S + 1) − M(M + 1) for the squared norm of the raised state Ŝ₊v equals (S − M)(S + M + 1). -/
theorem raising_coefficient_factorises (sv mv : ℝ) :
    sv * (sv + 1) - mv * (mv + 1) = (sv - mv) * (sv + mv + 1) := by
  ring

/-- The expression S(S + 1) − M(M − 1) for the squared norm of the lowered state Ŝ₋v equals (S + M)(S − M + 1). -/
theorem lowering_coefficient_factorises (sv mv : ℝ) :
    sv * (sv + 1) - mv * (mv - 1) = (sv + mv) * (sv - mv + 1) := by
  ring

end FactorisedCoefficientsOfTheSpinRaising
